import Mathlib

/-!
# Small-angle scattering from supported spheres: isolating the particle term and combining the Guinier and Porod constants

Spheres of uniform scattering-length density ρ lie on a support and scatter elastically in the first Born approximation. With support amplitude Aₛ and particle-shape amplitude Aₚ, the averaged intensity is J(ρ) = Js + 2ρ·Jx + ρ²·Jp, where Js, Jx and Jp are the averages of |Aₛ|², Re(Aₛ*Aₚ) and |Aₚ|². At fixed geometry and support, ρ takes the values a, a + b and a + b + g.

For N spheres with independent radii R and positions, and no interparticle interference, n2, n6 and n8 are the number-averaged moments ⟨R²⟩, ⟨R⁶⟩ and ⟨R⁸⟩. The particle intensity I = ρ²·Jp depends on the scattering-vector length q. Taken as given are its forward limit G = Nρ²(4π/3)²·n6, the squared radius of gyration Rg² = (3/5)·n8/n6, and the Porod constant B = 8π²Nρ²·n2 of the tail I → B/q⁴.
-/

open Real

namespace SmallAngleScatteringFromSupportedSpheres

/-- For positive a, b, g, Js, Jx and Jp, the second divided difference of the intensity J(ρ) at the densities a, a + b and a + b + g equals the particle coefficient Jp. -/
theorem second_divided_difference_of_intensity_eq_particle_term (a b g Js Jx Jp : ℝ) (ha : 0 < a) (hb : 0 < b) (hg : 0 < g) (hJs : 0 < Js) (hJx : 0 < Jx)
    (hJp : 0 < Jp) (hne : (-b) * ((-b) - g) ≠ 0) (hne1 : b * (-g) ≠ 0) :
    (Js + 2 * a * Jx + a ^ 2 * Jp) / ((-b) * ((-b) - g)) + (Js + 2 * (a + b) * Jx + (a + b) ^ 2 * Jp) / (b * (-g)) + (Js + 2 * (a + b + g) * Jx + (a + b + g) ^ 2 * Jp) / ((b + g) * g) = Jp := by
  grind

/-- For positive moments, the combination B·Rg⁴/G, written with the common factor Nρ² cancelled from B and G, equals (81/50)·⟨R²⟩⟨R⁸⟩²/⟨R⁶⟩³. -/
theorem porod_guinier_combination_eq_moment_ratio (n2 n6 n8 : ℝ) (hn2 : 0 < n2) (hn6 : 0 < n6) (hn8 : 0 < n8) :
    8 * π ^ 2 * n2 * (3 / 5 * n8 / n6) ^ 2 / ((4 * π / 3) ^ 2 * n6) = 81 / 50 * n2 * n8 ^ 2 / n6 ^ 3 := by
  field_simp
  ring

end SmallAngleScatteringFromSupportedSpheres
